import Mathlib

/-!
# Forward and backward crosstalk waves on weakly coupled transmission lines

Two identical parallel lossless lines of length d, terminated in their characteristic impedance Z, are weakly coupled. Here x is position, t time and v the wave speed; p = Lₘ/L is the ratio of mutual to self inductance, and q = Cₘ/C the ratio of mutual to total capacitance. Line 1 carries the wave V(t − x/v). To first order in the coupling, the telegrapher equations for the forward and backward waves a± = (V₂ ± Z·I₂)/2 on line 2, with voltage V₂ and current I₂, read

∂a±/∂x ± (1/v)·∂a±/∂t = (±q − p)/(2v) · V′(t − x/v),

where V′ is the time derivative of V. The theorems check solutions for the particular waveform V(t) = sin t, with unit amplitude and angular frequency, so V′(t) = cos t. All variables are taken positive.
-/

open Real

namespace ForwardAndBackwardCrosstalkWavesOn

/-- For the drive V(t) = sin t, the forward wave a₊ = (q − p)/2 · (x/v) · cos(t − x/v) satisfies ∂a₊/∂x + (1/v)·∂a₊/∂t = (q − p)/(2v) · cos(t − x/v). -/
theorem forward_crosstalk_wave_solves_equation_for_sine_drive (x t v p q : ℝ) (hx : 0 < x) (ht : 0 < t) (hv : 0 < v) (hp : 0 < p) (hq : 0 < q) :
    deriv (fun x ↦ (q - p) / 2 * x / v * cos (t - x / v)) x + deriv (fun t ↦ (q - p) / 2 * x / v * cos (t - x / v)) t / v = (q - p) / (2 * v) * cos (t - x / v) := by
  have hder1 : HasDerivAt (fun x ↦ (q - p) / 2 * x / v * cos (t - x / v)) _ x :=
    (((hasDerivAt_id' _).const_mul ((q - p) / 2)).div_const v).fun_mul (((hasDerivAt_id' _).div_const v).const_sub t).cos
  have hder2 : HasDerivAt (fun t ↦ (q - p) / 2 * x / v * cos (t - x / v)) _ t :=
    ((hasDerivAt_id' _).sub_const (x / v)).cos.const_mul ((q - p) / 2 * x / v)
  rw [hder1.deriv, hder2.deriv]
  ring

/-- For the drive V(t) = sin t, the backward wave a₋ = (q + p)/4 · [sin(t − x/v) − sin(t − 2d/v + x/v)] satisfies ∂a₋/∂x − (1/v)·∂a₋/∂t = −(q + p)/(2v) · cos(t − x/v). -/
theorem backward_crosstalk_wave_solves_equation_for_sine_drive (x t v d p q : ℝ) (hx : 0 < x) (ht : 0 < t) (hv : 0 < v) (hd : 0 < d) (hp : 0 < p)
    (hq : 0 < q) :
    deriv (fun x ↦ (q + p) / 4 * (sin (t - x / v) - sin (t - 2 * d / v + x / v))) x - deriv (fun t ↦ (q + p) / 4 * (sin (t - x / v) - sin (t - 2 * d / v + x / v))) t / v = ((-q) - p) / (2 * v) * cos (t - x / v) := by
  have hder1 : HasDerivAt (fun x ↦ (q + p) / 4 * (sin (t - x / v) - sin (t - 2 * d / v + x / v))) _ x :=
    ((((hasDerivAt_id' _).div_const v).const_sub t).sin.fun_sub (((hasDerivAt_id' _).div_const v).const_add (t - 2 * d / v)).sin).const_mul ((q + p) / 4)
  have hder2 : HasDerivAt (fun t ↦ (q + p) / 4 * (sin (t - x / v) - sin (t - 2 * d / v + x / v))) _ t :=
    (((hasDerivAt_id' _).sub_const (x / v)).sin.fun_sub (((hasDerivAt_id' _).sub_const (2 * d / v)).add_const (x / v)).sin).const_mul ((q + p) / 4)
  rw [hder1.deriv, hder2.deriv]
  ring

end ForwardAndBackwardCrosstalkWavesOn
